import Mathlib

/-!
# Low-energy electron scattering from SiH₄: cross-section slopes and inferred polarisability

Slow electrons scatter elastically from SiH₄, modelled with fixed nuclei and a spherical interaction whose long-range tail is −al/(2r⁴) in atomic units. Here al > 0 is the polarisability and k the wave number. The scattering length is taken as negative and equals −sa, so sa > 0 is its magnitude. Through first order in k, minus the tangent of the s-wave phase shift, divided by k, is −sa + π·al·k/3. The tangent of the p-wave phase shift, divided by k, is π·al·k/15.

A straight line is fitted to the cross sections divided by 4π, plotted against 2πk/3 for the integrated and 4πk/5 for the momentum-transfer cross section. Its intercept w0 is identified with the square of the scattering length, its slope w1 with polarisability times scattering length. The inferred polarisability is therefore −w1/√w0.
-/

open Real

namespace LowEnergyElectronScatteringFromSih

/-- The integrated cross section divided by 4π, taken as the square of the s-wave expression −sa + π·al·k/3, has the derivative −2π·al·sa/3 with respect to k at k = 0. -/
theorem integrated_cross_section_initial_slope (sa al : ℝ) (hsa : 0 < sa) (hal : 0 < al) :
    deriv (fun k ↦ ((-sa) + π * al * k / 3) ^ 2) 0 = (-2) * π * al * sa / 3 := by
  have hder : HasDerivAt (fun k ↦ ((-sa) + π * al * k / 3) ^ 2) _ 0 :=
    ((((hasDerivAt_id' _).const_mul (π * al)).div_const 3).const_add (-sa)).fun_pow 2
  rw [hder.deriv]
  ring

/-- The momentum-transfer cross section divided by 4π, taken as the square of the sum of the s-wave expression −sa + π·al·k/3 and the p-wave term π·al·k/15, has the derivative −4π·al·sa/5 with respect to k at k = 0. -/
theorem momentum_transfer_cross_section_initial_slope (sa al : ℝ) (hsa : 0 < sa) (hal : 0 < al) :
    deriv (fun k ↦ ((-sa) + π * al * k / 3 + π * al * k / 15) ^ 2) 0 = (-4) * π * al * sa / 5 := by
  have hder : HasDerivAt (fun k ↦ ((-sa) + π * al * k / 3 + π * al * k / 15) ^ 2) _ 0 :=
    (((((hasDerivAt_id' _).const_mul (π * al)).div_const 3).const_add (-sa)).fun_add (((hasDerivAt_id' _).const_mul (π * al)).div_const 15)).fun_pow 2
  rw [hder.deriv]
  ring

/-- At fixed slope w1, the derivative of the inferred polarisability −w1/√w0 with respect to the intercept w0 is minus that polarisability divided by 2·w0. -/
theorem deriv_inferred_polarisability_wrt_intercept (w0 w1 : ℝ) (hw0 : 0 < w0) :
    deriv (fun w0 ↦ (-w1) / √w0) w0 = (-((-w1) / √w0)) / (2 * w0) := by
  have hder : HasDerivAt (fun w0 ↦ (-w1) / √w0) _ w0 :=
    (hasDerivAt_const _ (-w1)).fun_div ((hasDerivAt_id' _).sqrt (by positivity)) (by positivity)
  rw [hder.deriv]
  rw [Real.sq_sqrt (by positivity)]
  ring

end LowEnergyElectronScatteringFromSih
